import Mathlib

/-!
# Catenoid bridge between two rings: identities for its shape, span and area

A bridge between two block copolymer domains is a surface of revolution pinned on two coaxial rings of radius R, a distance d apart. With uniform tension and zero pressure difference, stationary shapes have mean curvature H = 0: catenoids r = a cosh(z/a) with neck radius a.

In the first theorem, x is the radius r, th the meridian's angle θ to the z axis (dr/dℓ = sin θ, with ℓ the arc length), and k = dθ/dℓ, so 2H = cos(θ)/x − k.

In the second, u = d/(2a), and pinning gives d/R = 2u/cosh u.

In the third, b is the smallest radius of an arbitrary profile r(z), y = |dr/dz| and k = √(r² − b²). Then (b² + k²)(1 + y²) is the square of r√(1 + y²), the area per unit axial length divided by 2π.
-/

open Real

namespace CatenoidBridgeBetweenTwoRingsIdentities

/-- For positive radius r and positive dθ/dℓ, the derivative of r cos θ along the meridian, written out by the chain rule, equals (cos(θ)/r − dθ/dℓ) r sin θ, that is, 2H r sin θ. -/
theorem arc_length_derivative_of_radius_mul_cos (x k th : ℝ) (hx : 0 < x) (hk : 0 < k) :
    sin th * deriv (fun x ↦ x * cos th) x + k * deriv (fun th ↦ x * cos th) th = (cos th / x - k) * x * sin th := by
  have hder1 : HasDerivAt (fun x ↦ x * cos th) _ x :=
    (hasDerivAt_id' _).mul_const (cos th)
  have hder2 : HasDerivAt (fun th ↦ x * cos th) _ th :=
    (hasDerivAt_id' _).cos.const_mul x
  rw [hder1.deriv, hder2.deriv]
  field_simp
  ring

/-- For u > 0, the catenoid's ratio of ring separation to ring radius, 2u/cosh u, has derivative 2(1 − u tanh u)/cosh u with respect to u. -/
theorem derivative_of_catenoid_separation_ratio (u : ℝ) (hu : 0 < u) :
    deriv (fun u ↦ 2 * u / cosh u) u = 2 * (1 - u * tanh u) / cosh u := by
  have hder : HasDerivAt (fun u ↦ 2 * u / cosh u) _ u :=
    ((hasDerivAt_id' _).const_mul 2).fun_div (hasDerivAt_id' _).cosh (by positivity)
  rw [hder.deriv]
  rw [Real.tanh_eq_sinh_div_cosh]
  field_simp

/-- For positive b, k and y, the squared area integrand (b² + k²)(1 + y²) minus (b + yk)² equals the square (k − by)². -/
theorem area_integrand_cauchy_schwarz_gap_eq_square (y k b : ℝ) (hy : 0 < y) (hk : 0 < k) (hb : 0 < b) :
    (b ^ 2 + k ^ 2) * (1 + y ^ 2) - (b + y * k) ^ 2 = (k - b * y) ^ 2 := by
  ring

end CatenoidBridgeBetweenTwoRingsIdentities
